import Mathlib

/-!
# Gate bias of maximum substrate current in a long-channel transistor

An n-channel transistor in saturation has drain-source voltage vs and gate overdrive us (gate voltage minus threshold). The premises are a lateral field F uniform over depth x_j, drift velocity saturating at field fs, and weak ionization, A·exp(−B/F) pairs per electron per length, confined to the velocity-saturated drain section. There ys is the distance from the section's start, and the potential relative to that start is ls·fs·sinh(ys/ls). The characteristic length is ls = √(ε_s·t_ox·x_j/ε_ox), with semiconductor and oxide permittivities ε_s and ε_ox and oxide thickness t_ox. The voltage bs is B·ls.

For a long channel, with ls·fs negligible and vs−us ≪ bs, the substrate current is proportional to us²·(vs−us)·exp(−bs/(vs−us)). Its logarithmic derivative with respect to us is p(us)/(us·(vs−us)²), where p(us) = 2(vs−us)² − us·(vs−us) − bs·us. All six variables of the theorems are positive.
-/

open Real

namespace GateBiasOfMaximumSubstrateCurrent

/-- The derivative of the drain-section potential ls·fs·sinh(ys/ls) with respect to the position ys, which is the magnitude of the lateral field, equals fs·cosh(ys/ls). -/
theorem drain_section_potential_deriv_eq_cosh_field (ls fs ys : ℝ) (hls : 0 < ls) (hfs : 0 < fs) (hys : 0 < ys) :
    deriv (fun ys ↦ ls * fs * sinh (ys / ls)) ys = fs * cosh (ys / ls) := by
  have hder : HasDerivAt (fun ys ↦ ls * fs * sinh (ys / ls)) _ ys :=
    ((hasDerivAt_id' _).div_const ls).sinh.const_mul (ls * fs)
  rw [hder.deriv]
  field_simp

/-- The numerator p(us) of the logarithmic derivative of the substrate current expands to the quadratic 3us² − (5vs + bs)·us + 2vs² in the gate overdrive. -/
theorem log_deriv_numerator_eq_quadratic (us vs bs : ℝ) (hus : 0 < us) (hvs : 0 < vs) (hbs : 0 < bs) :
    2 * (vs - us) ^ 2 - us * (vs - us) - bs * us = 3 * us ^ 2 - (5 * vs + bs) * us + 2 * vs ^ 2 := by
  ring

/-- When the gate overdrive equals the drain-source voltage vs, the quadratic p takes the value −bs·vs. -/
theorem numerator_at_overdrive_eq_drain_voltage (vs bs : ℝ) (hvs : 0 < vs) (hbs : 0 < bs) :
    3 * vs ^ 2 - (5 * vs + bs) * vs + 2 * vs ^ 2 = (-bs) * vs := by
  ring

/-- The discriminant (5vs + bs)² − 24vs² of the quadratic p equals vs² + 10vs·bs + bs². -/
theorem numerator_discriminant_eq (vs bs : ℝ) (hvs : 0 < vs) (hbs : 0 < bs) :
    (5 * vs + bs) ^ 2 - 24 * vs ^ 2 = vs ^ 2 + 10 * vs * bs + bs ^ 2 := by
  ring

/-- When the gate overdrive is two thirds of the drain-source voltage vs, the quadratic p takes the value −2bs·vs/3. -/
theorem numerator_at_two_thirds_drain_voltage (vs bs : ℝ) (hvs : 0 < vs) (hbs : 0 < bs) :
    3 * (2 * vs / 3) ^ 2 - (5 * vs + bs) * (2 * vs / 3) + 2 * vs ^ 2 = (-2) * bs * vs / 3 := by
  ring

end GateBiasOfMaximumSubstrateCurrent
